import Mathlib

/-!
# Average and initial growth of a periodically cracking fluoride layer

A protective fluoride layer grows on a flat metal wall at constant temperature and fluorine activity. Its thickness x follows dx/dt = k/(x + a), where k is the parabolic constant (x² = 2kt for a = 0) and the length a is k divided by the interface rate constant. At the critical thickness xc the layer cracks. A protective thickness f·xc survives, the cracked fluoride stays permeable, and growth continues beneath it. Averaged over whole cycles, the total fluoride thickness, cracked or intact, grows at the rate 2k/((1 + f)xc + 2a). On an initially bare wall, the thickness at time t before the first crack is √(a² + 2kt) − a, also written xt.
-/

open Real

namespace AverageAndInitialGrowthOfA

/-- The derivative of the average growth rate with respect to the residual fraction f at f = 0, divided by the rate there, is −xc/(xc + 2a). -/
theorem relative_slope_of_average_rate_at_zero_residual_fraction (xc k a : ℝ) (hxc : 0 < xc) (hk : 0 < k) (ha : 0 < a)
    (hne : 2 * k / ((1 + 0) * xc + 2 * a) ≠ 0) (hne1 : (1 + 0) * xc + 2 * a ≠ 0) :
    deriv (fun f ↦ 2 * k / ((1 + f) * xc + 2 * a)) 0 / (2 * k / ((1 + 0) * xc + 2 * a)) = (-xc) / (xc + 2 * a) := by
  have hder : HasDerivAt (fun f ↦ 2 * k / ((1 + f) * xc + 2 * a)) _ 0 :=
    (hasDerivAt_const _ (2 * k)).fun_div ((((hasDerivAt_id' _).const_add 1).mul_const xc).add_const (2 * a)) (by positivity)
  rw [hder.deriv]
  field_simp
  ring

/-- The derivative of the average growth rate with respect to the lost fraction 1 − f at f = 1, divided by the value of the rate formula there, is xc/(2(xc + a)). -/
theorem relative_slope_of_average_rate_at_complete_retention (xc k a : ℝ) (hxc : 0 < xc) (hk : 0 < k) (ha : 0 < a) :
    (-deriv (fun f ↦ 2 * k / ((1 + f) * xc + 2 * a)) 1) / (2 * k / ((1 + 1) * xc + 2 * a)) = xc / (2 * (xc + a)) := by
  have hder : HasDerivAt (fun f ↦ 2 * k / ((1 + f) * xc + 2 * a)) _ 1 :=
    (hasDerivAt_const _ (2 * k)).fun_div ((((hasDerivAt_id' _).const_add 1).mul_const xc).add_const (2 * a)) (by positivity)
  rw [hder.deriv]
  field_simp
  ring

/-- The thickness √(a² + 2kt) − a has the time derivative k/(xt + a), as the growth law with interface and transport resistance in series requires. -/
theorem bare_wall_thickness_satisfies_growth_law (k a t xt : ℝ) (hk : 0 < k) (ha : 0 < a) (ht : 0 < t) (hne : xt + a ≠ 0)
    (ext : xt = √(a ^ 2 + 2 * k * t) - a) :
    deriv (fun t ↦ √(a ^ 2 + 2 * k * t) - a) t = k / (xt + a) := by
  subst ext
  have hder : HasDerivAt (fun t ↦ √(a ^ 2 + 2 * k * t) - a) _ t :=
    ((((hasDerivAt_id' _).const_mul (2 * k)).const_add (a ^ 2)).sqrt (by positivity)).sub_const a
  rw [hder.deriv]
  ring

/-- At fixed k and t, the derivative of the thickness √(a² + 2kt) − a with respect to the interface length a is −1 at a = 0. -/
theorem thickness_slope_in_interface_length_at_zero (k t : ℝ) (hk : 0 < k) (ht : 0 < t) :
    deriv (fun a ↦ √(a ^ 2 + 2 * k * t) - a) 0 = -1 := by
  have hder : HasDerivAt (fun a ↦ √(a ^ 2 + 2 * k * t) - a) _ 0 :=
    ((((hasDerivAt_id' _).fun_pow 2).add_const (2 * k * t)).sqrt (by positivity)).fun_sub (hasDerivAt_id' _)
  rw [hder.deriv]
  ring

end AverageAndInitialGrowthOfA
